import Mathlib

/-!
# Fluorine etching of tungsten: reaction probability of a six-state surface site

Fluorine atoms strike a tungsten surface that leaves as WF₆. Each site has one exposed W atom carrying j = 0, …, 5 bound F atoms, and all sites receive F atoms at the same rate. An arriving atom binds with probability a on a bare site (j = 0) and with probability b on a fluorinated site (j ≥ 1); otherwise it returns to the gas. Bound atoms leave only when the sixth completes WF₆, which departs at once and exposes a bare site.

In the steady state every step of this cycle carries the same current, and the fraction of incident F atoms that leaves in WF₆ is ε = 6ab/(5a + b). The theorems take this expression as given. The etch rate is proportional to ε, so using a in place of ε multiplies the rate by a/ε.
-/

open Real

namespace FluorineEtchingOfTungstenReactionProbability

/-- When bare and fluorinated sites have the same binding probability, b = a > 0, the reacted fraction ε = 6ab/(5a + b) equals a. -/
theorem reacted_fraction_eq_binding_probability_when_probabilities_equal (a : ℝ) (ha : 0 < a) :
    6 * a * a / (5 * a + a) = a := by
  field_simp
  ring

/-- For positive binding probabilities a and b, the ratio of the bare-site probability a to the reacted fraction ε = 6ab/(5a + b) is (5a + b)/(6b). -/
theorem ratio_of_bare_site_probability_to_reacted_fraction (a b : ℝ) (ha : 0 < a) (hb : 0 < b) :
    a / (6 * a * b / (5 * a + b)) = (5 * a + b) / (6 * b) := by
  field_simp

end FluorineEtchingOfTungstenReactionProbability
